import Mathlib

/-!
# First star function of the fcc lattice and moments of an s band

On a face-centred cubic lattice with cube edge a, (x, y, z) = (a/2)k is the scaled wave vector. A star is a set of lattice vectors R related by cubic symmetry; its star function sums exp(ik·R) over them. A1 is the star function of the 12 first neighbours, and A1sq is its square written out in cosines.

An s-band model has one orthonormal orbital per site, zero on-site energy, and matrix elements −u1 between first neighbours, −u2 between second neighbours and none beyond. Its energy is ε = −u1·A1 − u2·A₂, where A₂ is the star function of the 6 second neighbours. The moments μ₃ and μ₄ are the Brillouin-zone averages of ε·ε² and ε²·ε². Each equals the product of the factors' constant terms plus, for every star, its size times the factors' coefficients of its star function. These sums are taken as given.
-/

open Real

namespace FirstStarFunctionOfTheFcc

/-- The square of the first star function A1 = 4(cos x cos y + cos y cos z + cos z cos x) equals A1sq, the sum of 16 times each product of two different squared cosines and 32 times each product of one squared cosine with the other two cosines. -/
theorem first_star_function_squared_in_cosines (x y z A1 A1sq : ℝ) (eA1 : A1 = 4 * (cos x * cos y + cos y * cos z + cos z * cos x))
    (eA1sq : A1sq = 16 * (cos x) ^ 2 * (cos y) ^ 2 + 16 * (cos y) ^ 2 * (cos z) ^ 2 + 16 * (cos z) ^ 2 * (cos x) ^ 2 + 32 * (cos x) ^ 2 * cos y * cos z + 32 * cos x * (cos y) ^ 2 * cos z + 32 * cos x * cos y * (cos z) ^ 2) :
    A1sq = A1 ^ 2 := by
  subst eA1sq eA1
  ring

/-- The sum of the first- and second-neighbour star contributions to the third band moment μ₃ equals −48·u1³ − 72·u1²·u2. -/
theorem third_moment_star_sum_eq_polynomial (u1 u2 : ℝ) :
    (-12) * u1 * 4 * u1 * (u1 + u2) - 6 * u2 * 4 * u1 ^ 2 = (-48) * u1 ^ 3 - 72 * u1 ^ 2 * u2 := by
  ring

/-- The sum for the fourth band moment μ₄, made of the squared constant term (12·u1² + 6·u2²)² of ε² and the star contributions, equals 540·u1⁴ + 576·u1³·u2 + 576·u1²·u2² + 90·u2⁴. -/
theorem fourth_moment_star_sum_eq_polynomial (u1 u2 : ℝ) :
    (12 * u1 ^ 2 + 6 * u2 ^ 2) ^ 2 + (192 + 96) * u1 ^ 2 * (u1 + u2) ^ 2 + 96 * u1 ^ 4 + 12 * (u1 ^ 2 + 2 * u2 ^ 2) ^ 2 + 96 * u1 ^ 2 * u2 ^ 2 + 6 * u2 ^ 4 = 540 * u1 ^ 4 + 576 * u1 ^ 3 * u2 + 576 * u1 ^ 2 * u2 ^ 2 + 90 * u2 ^ 4 := by
  ring

end FirstStarFunctionOfTheFcc
